import Mathlib

/-!
# Volume deviation of a solid solution from a two-mode elastic model

In linear isotropic elasticity, one atom of B, a sphere of free volume VB, fills a hole of radius a and volume VA in a ball of A with a free surface. VA and VB are the atomic volumes, x is the atomic fraction of B, and d = (VB − VA)/VA is the small misfit. At radius r the shell of A has the radial displacement u = r(al + be·a³/r³)/3, with amplitudes al and be, radial strain err = du/dr and tangential strain ett = u/r; tr3 = (err + 2ett)/3. KA, KB are bulk moduli, GA, GB shear moduli, gs = 4GA/3 and gB = 4GB/3. The equilibrium values of al and be are alS and beS. The volume per atom is Vm = VA + x(VB − VA)fx, with fx = (1 + gs/KA)/(1 + x·gs/KA + (1 − x)gs/KB).
-/

open Real

namespace VolumeDeviationOfASolidSolution

/-- The dilatation of the shell, the radial strain plus twice the tangential strain, equals al at every radius. -/
theorem shell_dilatation_eq_uniform_amplitude (r a al be err u ett : ℝ) (hr : 0 < r) (ha : 0 < a)
    (eerr : err = deriv (fun r ↦ r * (al + be * a ^ 3 / r ^ 3) / 3) r)
    (eu : u = r * (al + be * a ^ 3 / r ^ 3) / 3) (eett : ett = u / r) :
    err + 2 * ett = al := by
  subst eett eu eerr
  have hder : HasDerivAt (fun r ↦ r * (al + be * a ^ 3 / r ^ 3) / 3) _ r :=
    ((hasDerivAt_id' _).fun_mul (((hasDerivAt_const _ (be * a ^ 3)).fun_div ((hasDerivAt_id' _).fun_pow 3) (by positivity)).const_add al)).div_const 3
  rw [hder.deriv]
  field_simp
  ring

/-- The volume 4πr²u swept out by a spherical surface of radius r is al times the volume inside that surface plus be times the volume of the hole. -/
theorem volume_swept_by_spherical_surface (r a al be u : ℝ) (hr : 0 < r) (ha : 0 < a) (eu : u = r * (al + be * a ^ 3 / r ^ 3) / 3) :
    4 * π * r ^ 2 * u = al * 4 * π * r ^ 3 / 3 + be * 4 * π * a ^ 3 / 3 := by
  subst eu
  field_simp

/-- The squares of the deviatoric strain components in the shell sum to 2be²a⁶/(3r⁶). -/
theorem deviatoric_strain_square_sum (r a al be err u ett tr3 : ℝ) (hr : 0 < r) (ha : 0 < a)
    (eerr : err = deriv (fun r ↦ r * (al + be * a ^ 3 / r ^ 3) / 3) r)
    (eu : u = r * (al + be * a ^ 3 / r ^ 3) / 3) (eett : ett = u / r)
    (etr3 : tr3 = (err + 2 * ett) / 3) :
    (err - tr3) ^ 2 + 2 * (ett - tr3) ^ 2 = 2 * be ^ 2 * a ^ 6 / (3 * r ^ 6) := by
  subst etr3 eett eu eerr
  have hder : HasDerivAt (fun r ↦ r * (al + be * a ^ 3 / r ^ 3) / 3) _ r :=
    ((hasDerivAt_id' _).fun_mul (((hasDerivAt_const _ (be * a ^ 3)).fun_div ((hasDerivAt_id' _).fun_pow 3) (by positivity)).const_add al)).div_const 3
  rw [hder.deriv]
  field_simp
  ring

/-- With the equilibrium amplitudes, the growth of the ball in units of VA, beS + alS/x, equals the misfit d times fx. -/
theorem ball_growth_eq_misfit_mul_factor (KA KB GA d x gs beS alS fx : ℝ) (hKA : 0 < KA) (hKB : 0 < KB) (hGA : 0 < GA)
    (hx : 0 < x) (hne : 1 + x * gs / KA + (1 - x) * gs / KB ≠ 0) (egs : gs = 4 * GA / 3)
    (ebeS : beS = d / (1 + x * gs / KA + (1 - x) * gs / KB)) (ealS : alS = x * gs / KA * beS)
    (efx : fx = (1 + gs / KA) / (1 + x * gs / KA + (1 - x) * gs / KB)) :
    beS + alS / x = d * fx := by
  subst efx ealS ebeS egs
  field_simp

/-- With the equilibrium amplitudes, the pressure in the inserted sphere, KB(d − alS − beS), equals gs(1 − x)beS. -/
theorem inserted_sphere_pressure (KA KB GA d x gs beS alS : ℝ) (hKA : 0 < KA) (hKB : 0 < KB) (hGA : 0 < GA) (hx : 0 < x)
    (hne : 1 + x * gs / KA + (1 - x) * gs / KB ≠ 0) (egs : gs = 4 * GA / 3)
    (ebeS : beS = d / (1 + x * gs / KA + (1 - x) * gs / KB)) (ealS : alS = x * gs / KA * beS) :
    KB * (d - alS - beS) = gs * (1 - x) * beS := by
  subst ealS ebeS egs
  grind

/-- The excess volume per B atom in units of VA, d(fx − 1), equals the pressure gs(1 − x)beS in the inserted sphere times the difference of the compressibilities, 1/KA − 1/KB. -/
theorem excess_volume_eq_pressure_mul_compressibility_difference (KA KB GA d x gs beS fx : ℝ) (hKA : 0 < KA) (hKB : 0 < KB) (hGA : 0 < GA) (hx : 0 < x)
    (hne : 1 + x * gs / KA + (1 - x) * gs / KB ≠ 0) (egs : gs = 4 * GA / 3)
    (ebeS : beS = d / (1 + x * gs / KA + (1 - x) * gs / KB))
    (efx : fx = (1 + gs / KA) / (1 + x * gs / KA + (1 - x) * gs / KB)) :
    d * (fx - 1) = gs * (1 - x) * beS * (1 / KA - 1 / KB) := by
  subst efx ebeS egs
  grind

/-- The volume per atom Vm exceeds the additive value (1 − x)VA + x·VB by x(1 − x)(VB − VA)gs(1/KA − 1/KB)/(1 + x·gs/KA + (1 − x)gs/KB). -/
theorem excess_volume_per_atom (KA KB GA VA VB x gs fx Vm : ℝ) (hKA : 0 < KA) (hKB : 0 < KB) (hGA : 0 < GA)
    (hVA : 0 < VA) (hVB : 0 < VB) (hx : 0 < x)
    (hne : 1 + x * gs / KA + (1 - x) * gs / KB ≠ 0) (egs : gs = 4 * GA / 3)
    (efx : fx = (1 + gs / KA) / (1 + x * gs / KA + (1 - x) * gs / KB))
    (eVm : Vm = VA + x * (VB - VA) * fx) :
    Vm - (1 - x) * VA - x * VB = x * (1 - x) * (VB - VA) * gs * (1 / KA - 1 / KB) / (1 + x * gs / KA + (1 - x) * gs / KB) := by
  subst eVm efx egs
  grind

end VolumeDeviationOfASolidSolution
